import Mathlib

/-!
# Steady oxidant profile and inflow in a polysilicon grain boundary with a sealed bottom

A grain boundary in a polysilicon film is modelled as a vertical slab of fixed width w, running from the surface, z = 0, to a sealed bottom at depth z = d, the film thickness. An oxidant diffuses along it with diffusion coefficient D. Its concentration C(z) is steady and uniform across the width, with surface value c0. Each of the two side walls consumes kₛC per unit area and time, so wD·C″ = 2kₛC, with characteristic length l = √(wD/(2kₛ)). The theorems take as given the profile C(z) = c0·cosh((d − z)/l)/cosh(d/l), and treat d, l, w, D and c0 as positive real numbers. Derivatives are with respect to the depth z. The inflow J = −wD·C′(0) is the oxidant entering per unit time and unit length of the boundary's surface trace.
-/

open Real

namespace SteadyOxidantProfileAndInflowIn

/-- The profile C(z) = c0·cosh((d − z)/l)/cosh(d/l) has zero gradient at z = d, so it meets the zero-flux condition at the sealed bottom. -/
theorem concentration_gradient_vanishes_at_bottom (d l c0 : ℝ) (hd : 0 < d) (hl : 0 < l) (hc0 : 0 < c0) :
    deriv (fun z ↦ c0 * cosh ((d - z) / l) / cosh (d / l)) d = 0 := by
  have hder : HasDerivAt (fun z ↦ c0 * cosh ((d - z) / l) / cosh (d / l)) _ d :=
    ((((hasDerivAt_id' _).const_sub d).div_const l).cosh.const_mul c0).div_const (cosh (d / l))
  rw [hder.deriv]
  norm_num

/-- For the profile C(z) = c0·cosh((d − z)/l)/cosh(d/l), the oxidant inflow at the surface, −wD·C′(0), equals (w·D·c0/l)·tanh(d/l). -/
theorem surface_inflow_of_cosh_profile (d l w D c0 : ℝ) (hd : 0 < d) (hl : 0 < l) (hw : 0 < w) (hD : 0 < D) (hc0 : 0 < c0) :
    (-w) * D * deriv (fun z ↦ c0 * cosh ((d - z) / l) / cosh (d / l)) 0 = w * D * c0 / l * tanh (d / l) := by
  have hder : HasDerivAt (fun z ↦ c0 * cosh ((d - z) / l) / cosh (d / l)) _ 0 :=
    ((((hasDerivAt_id' _).const_sub d).div_const l).cosh.const_mul c0).div_const (cosh (d / l))
  rw [hder.deriv]
  simp only [Real.sinh_eq, Real.cosh_eq, Real.tanh_eq_sinh_div_cosh]
  field_simp
  ring

end SteadyOxidantProfileAndInflowIn
